import Mathlib

/-!
# The exp-6 pair potential: slope and a rewriting of the curvature

Two hydrogen molecules are treated as spheres, so their pair energy V depends only on the distance r between their centres. In the exp-6 model,

V/ε = α/(α − 6) · [(6/α)·exp(α(1 − x)) − 1/x⁶].

The symbol x is the reduced distance r/r_m, where r_m > 0 is the distance at which V = −ε, and ε > 0 sets the energy scale. The symbol al is α, the dimensionless steepness of the exponential term. The model assumes α > 6, which makes the exponential term repulsive and the inverse sixth power attractive; the theorems need only α > 0 and α ≠ 6. Derivatives are taken with respect to x. The expression 6α(α − 7)/(α − 6) is the curvature, the second derivative of V/ε at x = 1; this identification is taken as given here.
-/

open Real

namespace TheExpPairPotentialSlopeAnd

/-- For x > 0, α > 0 and α ≠ 6, the derivative of the reduced exp-6 energy V/ε with respect to x is 6α/(α − 6) · [1/x⁷ − exp(α(1 − x))]. -/
theorem exp6_reduced_energy_derivative (x al : ℝ) (hx : 0 < x) (hal : 0 < al) (hne : al - 6 ≠ 0) :
    deriv (fun x ↦ al / (al - 6) * (6 / al * exp (al * (1 - x)) - 1 / x ^ 6)) x = 6 * al / (al - 6) * (1 / x ^ 7 - exp (al * (1 - x))) := by
  have hder : HasDerivAt (fun x ↦ al / (al - 6) * (6 / al * exp (al * (1 - x)) - 1 / x ^ 6)) _ x :=
    (((((hasDerivAt_id' _).const_sub 1).const_mul al).exp.const_mul (6 / al)).fun_sub ((hasDerivAt_const _ 1).fun_div ((hasDerivAt_id' _).fun_pow 6) (by positivity))).const_mul (al / (al - 6))
  rw [hder.deriv]
  field_simp
  ring

/-- For α > 0 and α ≠ 6, the curvature expression 6α(α − 7)/(α − 6) equals 6·[α − 1 − 6/(α − 6)]. -/
theorem exp6_curvature_expression_polynomial_division (al : ℝ) (hal : 0 < al) (hne : al - 6 ≠ 0) :
    6 * al * (al - 7) / (al - 6) = 6 * (al - 1 - 6 / (al - 6)) := by
  field_simp
  ring

end TheExpPairPotentialSlopeAnd
